import Mathlib

/-!
# Photon pair rate from a ring resonator and its dependence on bus coupling

A ring resonator coupled to one bus waveguide is pumped weakly, continuously and on resonance, generating photon pairs. Pump, signal and idler share the total energy decay rate k = κ₀ + ke, with κ₀ intrinsic and ke into the bus. Phi is the input photon flux; the circulating pump photon number is N = 4·ke·Phi/k². The pair coupling is G = g·N for four-wave mixing and G = g·√N for a process using one pump photon; g is the respective nonlinear coupling rate, independent of ke. The premises are linear loss, distinct signal and idler modes with vacuum inputs, and lowest order in pump power. Pairs with both photons in the bus are then delivered at the rate R = 2G²·ke²/k³. The expressions for N and R are taken as given. Derivatives are with respect to x = ke/κ₀ at fixed κ₀.
-/

open Real

namespace PhotonPairRateFromARing

/-- For four-wave mixing, inserting G = g·N with N = 4·ke·Phi/k² into the delivered pair rate 2G²·ke²/k³ gives 32·g²·Phi²·ke⁴/k⁷. -/
theorem four_wave_mixing_pair_rate_in_terms_of_pump_flux (k ke g Phi : ℝ) (hk : 0 < k) (hke : 0 < ke) (hg : 0 < g) (hPhi : 0 < Phi) :
    2 * (g * 4 * ke * Phi / k ^ 2) ^ 2 * ke ^ 2 / k ^ 3 = 32 * g ^ 2 * Phi ^ 2 * ke ^ 4 / k ^ 7 := by
  ring

/-- At fixed input power, the delivered four-wave mixing rate depends on the coupling through x⁴/(1 + x)⁷. For x > 0, the logarithm of this factor has derivative (4 − 3x)/(x(1 + x)). -/
theorem four_wave_mixing_log_slope_at_fixed_power (x : ℝ) (hx : 0 < x) :
    deriv (fun x ↦ log (x ^ 4 / (1 + x) ^ 7)) x = (4 - 3 * x) / (x * (1 + x)) := by
  have hder : HasDerivAt (fun x ↦ log (x ^ 4 / (1 + x) ^ 7)) _ x :=
    (((hasDerivAt_id' _).fun_pow 4).fun_div (((hasDerivAt_id' _).const_add 1).fun_pow 7) (by positivity)).log (by positivity)
  rw [hder.deriv]
  field_simp
  ring

/-- At fixed circulating pump photon number, the delivered pair rate depends on the coupling through x²/(1 + x)³. For x > 0, the logarithm of this factor has derivative (2 − x)/(x(1 + x)). -/
theorem log_slope_at_fixed_pump_photon_number (x : ℝ) (hx : 0 < x) :
    deriv (fun x ↦ log (x ^ 2 / (1 + x) ^ 3)) x = (2 - x) / (x * (1 + x)) := by
  have hder : HasDerivAt (fun x ↦ log (x ^ 2 / (1 + x) ^ 3)) _ x :=
    (((hasDerivAt_id' _).fun_pow 2).fun_div (((hasDerivAt_id' _).const_add 1).fun_pow 3) (by positivity)).log (by positivity)
  rw [hder.deriv]
  field_simp
  ring

/-- For the process using one pump photon, inserting N = 4·ke·Phi/k² into the delivered pair rate 2g²·N·ke²/k³ gives 8·g²·Phi·ke³/k⁵. -/
theorem one_pump_photon_pair_rate_in_terms_of_pump_flux (k ke g Phi : ℝ) (hk : 0 < k) (hke : 0 < ke) (hg : 0 < g) (hPhi : 0 < Phi) :
    2 * g ^ 2 * (4 * ke * Phi / k ^ 2) * ke ^ 2 / k ^ 3 = 8 * g ^ 2 * Phi * ke ^ 3 / k ^ 5 := by
  ring

/-- At fixed input power, the delivered rate of the process using one pump photon depends on the coupling through x³/(1 + x)⁵. For x > 0, the logarithm of this factor has derivative (3 − 2x)/(x(1 + x)). -/
theorem one_pump_photon_log_slope_at_fixed_power (x : ℝ) (hx : 0 < x) :
    deriv (fun x ↦ log (x ^ 3 / (1 + x) ^ 5)) x = (3 - 2 * x) / (x * (1 + x)) := by
  have hder : HasDerivAt (fun x ↦ log (x ^ 3 / (1 + x) ^ 5)) _ x :=
    (((hasDerivAt_id' _).fun_pow 3).fun_div (((hasDerivAt_id' _).const_add 1).fun_pow 5) (by positivity)).log (by positivity)
  rw [hder.deriv]
  field_simp
  ring

end PhotonPairRateFromARing
